import Mathlib

/-!
# Classical electron bound to a donor: microcanonical heat capacity and canonical weight

A classical electron is bound to a fixed donor ion by the potential U = −A/rˢ, with A > 0 and exponent 0 < s < 2. Its energy is E < 0, and w = −E is its binding energy. With Boltzmann constant k and phase-space volume Φ, the entropy is k ln Φ. Since Φ ∝ w^(−ν) with ν = 3/s − 3/2, the microcanonical heat capacity is −νk. The virial theorem with mean kinetic energy (3/2)kT gives (3/2)(1 − 2/s)k. In the Coulomb case s = 1, the density of states is proportional to w^(−5/2). In a heat bath at temperature T, with b = 1/(kT) and w restricted to a finite interval away from zero, the logarithm of the canonical weight is −(5/2) ln w + bw up to a constant; log denotes the natural logarithm.
-/

open Real

namespace ClassicalElectronBoundToADonor

/-- For s > 0, the two expressions for the heat capacity in units of k are equal: −(3/s − 3/2) from the phase-space volume and (3/2)(1 − 2/s) from the virial theorem. -/
theorem phase_volume_and_virial_heat_capacities_agree (s : ℝ) (hs : 0 < s) :
    -(3 / s - 3 / 2) = 3 / 2 * (1 - 2 / s) := by
  ring

/-- For b > 0, the logarithm of the Coulomb canonical weight, −(5/2) ln w + bw, has zero derivative with respect to the binding energy w at w = 5/(2b). -/
theorem coulomb_log_canonical_weight_stationary_point (b : ℝ) (hb : 0 < b) :
    deriv (fun w ↦ (-5) * log w / 2 + b * w) (5 / (2 * b)) = 0 := by
  have hder : HasDerivAt (fun w ↦ (-5) * log w / 2 + b * w) _ (5 / (2 * b)) :=
    ((((hasDerivAt_id' _).log (by positivity)).const_mul (-5)).div_const 2).fun_add ((hasDerivAt_id' _).const_mul b)
  rw [hder.deriv]
  field_simp
  ring

end ClassicalElectronBoundToADonor
